import Mathlib

/-!
# Acoustic velocities and the elastic constant C₁₄ in trigonal crystals

In a harmonic crystal, the three acoustic branches have long-wavelength velocities that may depend on the direction of the wave vector. The symbol y is one such velocity, for a given branch and direction, divided by the arithmetic mean of the velocities over all branches and directions.

The crystal in the second theorem is trigonal, like corundum, with six independent elastic constants, among them C₁₄. Axis 3 lies along the c axis and axis 1 along a twofold axis. In these axes m1, m2, m3 are the components of the wave's direction m, and p1, p2, p3 those of its polarisation vector p. The Christoffel matrix Γ, whose eigenvalues are the mass density times the squared velocities, defines the quadratic form p·Γp, which is linear in the elastic constants.
-/

open Real

namespace AcousticVelocitiesAndTheElasticConstant

/-- For positive y, the inverse cube of the velocity ratio minus its tangent line at y = 1, which is 4 − 3y, equals (y − 1)²(3y² + 2y + 1)/y³. -/
theorem inverse_cube_minus_tangent_at_one_factored (y : ℝ) (hy : 0 < y) :
    1 / y ^ 3 - 4 + 3 * y = (y - 1) ^ 2 * (3 * y ^ 2 + 2 * y + 1) / y ^ 3 := by
  field_simp
  ring

/-- The coefficient of C₁₄ in p·Γp, written out as a quadratic polynomial in the polarisation components, equals twice a sum of two products of strain-like combinations of m and p. -/
theorem christoffel_c14_coefficient_factored (m1 m2 m3 p1 p2 p3 : ℝ) :
    2 * m2 * m3 * (p1 ^ 2 - p2 ^ 2) + 4 * m1 * m3 * p1 * p2 + 4 * m1 * m2 * p1 * p3 + 2 * (m1 ^ 2 - m2 ^ 2) * p2 * p3 = 2 * ((m1 * p1 - m2 * p2) * (m2 * p3 + m3 * p2) + (m1 * p3 + m3 * p1) * (m1 * p2 + m2 * p1)) := by
  ring

end AcousticVelocitiesAndTheElasticConstant
